import Mathlib

/-!
# Precursor pick-up of a saturated bubbler and its dilute estimate

Pure carrier gas enters a bubbler at molar flow Fs and leaves saturated with precursor vapour, without droplets. The state is steady, and the gas is an ideal mixture at the liquid's temperature and total absolute pressure Ps. The vapour neither associates nor decomposes; the carrier neither dissolves nor reacts.

The symbol ps is the precursor partial pressure, with 0 < ps < Ps. A gas parcel containing a fixed amount Ns of carrier holds the precursor amount Ns·ps/(Ps − ps) while taking up vapour. At the outlet, ps equals the vapour pressure, and xs = ps/Ps is the precursor mole fraction.

The precursor molar flow n, the pick-up, obeys n = xs·(Fs + n), so n = Fs·xs/(1 − xs) = Fs·ps/(Ps − ps). Taking Fs as the total outlet flow gives instead the dilute estimate Fs·ps/Ps.
-/

open Real

namespace PrecursorPickUpOfASaturated

/-- At fixed carrier amount Ns and total pressure Ps, the derivative of the parcel's precursor amount Ns·ps/(Ps − ps) with respect to the precursor partial pressure ps is Ns·Ps/(Ps − ps)². -/
theorem deriv_parcel_precursor_amount_wrt_partial_pressure (ps Ps Ns : ℝ) (hps : 0 < ps) (hPs : 0 < Ps) (hNs : 0 < Ns) (hne : Ps - ps ≠ 0)
    (hne1 : (Ps - ps) ^ 2 ≠ 0) :
    deriv (fun ps ↦ Ns * ps / (Ps - ps)) ps = Ns * Ps / (Ps - ps) ^ 2 := by
  have hder : HasDerivAt (fun ps ↦ Ns * ps / (Ps - ps)) _ ps :=
    ((hasDerivAt_id' _).const_mul Ns).fun_div ((hasDerivAt_id' _).const_sub Ps) hne
  rw [hder.deriv]
  ring

/-- With n = Fs·xs/(1 − xs) the saturated pick-up, one step of the iteration m ↦ xs·(Fs + m) takes the third iterate n·(1 − xs³) to n·(1 − xs⁴). -/
theorem pickup_iteration_third_to_fourth_iterate (xs Fs : ℝ) (hxs : 0 < xs) (hFs : 0 < Fs) (hne : 1 - xs ≠ 0) :
    xs * (Fs + Fs * xs / (1 - xs) * (1 - xs ^ 3)) = Fs * xs / (1 - xs) * (1 - xs ^ 4) := by
  field_simp
  ring

/-- The saturated pick-up Fs·ps/(Ps − ps) divided by the dilute estimate Fs·ps/Ps equals Ps/(Ps − ps), independently of the carrier flow Fs. -/
theorem ratio_of_saturated_pickup_to_dilute_estimate (ps Ps Fs : ℝ) (hps : 0 < ps) (hPs : 0 < Ps) (hFs : 0 < Fs) (hne : Ps - ps ≠ 0) :
    Fs * ps / (Ps - ps) / (Fs * ps / Ps) = Ps / (Ps - ps) := by
  field_simp

end PrecursorPickUpOfASaturated
